import Mathlib

/-!
# Bin-free Monte Carlo estimate of the electron density at a point: two algebraic steps

Two electrons share an orbital φ. Their density ρ is estimated at a probe point on the z axis, at distance a from the origin. Let g be the normalised origin-centred Gaussian of width σ, and ⟨…⟩ the one-electron average over g. An electron's position divided by σ is (x1, x2, x3), and bb = a/σ. Inverse powers of its scaled distance t from the probe are written as integrals of exp(−lam·t²/2) over lam.

For the p orbital φ = x3·√g, both electrons are sampled independently from g. Let f be φ² at the probe, so ρ = 2f, and χ = −∇²(φ²)/(4πgσt). The estimator is mean(X)/mean(w), with X = χ₁·x3₂² + χ₂·x3₁² and w = x3₁²·x3₂², subscripts labelling electrons. Define al = ⟨χ²⟩/f² and be = ⟨χ·x3²⟩/f. With ζ = χ − f·x3², the premises are Var(X − ρw) = 6⟨ζ²⟩ + 2⟨ζ·x3²⟩², ⟨ζ²⟩ = f²(al − 2be + 3) and ⟨ζ·x3²⟩ = f(be − 3).
-/

open Real

namespace BinFreeMonteCarloEstimateOf

/-- For positive x1, x2, x3, bb and lam, the squared scaled distance from the origin plus lam times the squared scaled distance from the probe equals (1 + lam) times the squared scaled distance from the point (0, 0, bb·lam/(1 + lam)), plus the constant bb²·lam/(1 + lam). -/
theorem complete_square_in_gaussian_exponent (x1 x2 x3 bb lam : ℝ) (hx1 : 0 < x1) (hx2 : 0 < x2) (hx3 : 0 < x3) (hbb : 0 < bb)
    (hlam : 0 < lam) :
    x1 ^ 2 + x2 ^ 2 + x3 ^ 2 + lam * (x1 ^ 2 + x2 ^ 2 + (x3 - bb) ^ 2) = (1 + lam) * (x1 ^ 2 + x2 ^ 2 + (x3 - bb * lam / (1 + lam)) ^ 2) + bb ^ 2 * lam / (1 + lam) := by
  field_simp
  ring

/-- For positive al and be, the expression [6(al − 2be + 3) + 2(be − 3)²]/4 for the relative variance Var(X − ρw)/ρ² of the p orbital equals (3al + be² − 12be + 18)/2. -/
theorem p_orbital_relative_variance_simplifies (al be : ℝ) (hal : 0 < al) (hbe : 0 < be) :
    (6 * (al - 2 * be + 3) + 2 * (be - 3) ^ 2) / 4 = (3 * al + be ^ 2 - 12 * be + 18) / 2 := by
  ring

end BinFreeMonteCarloEstimateOf
